import Mathlib

/-!
# Two algebraic steps for the current distribution in a Hull cell

A trapezoidal Hull cell has an anode at right angles to two parallel insulating walls, and a slanted cathode. The field is two-dimensional, the conductivity uniform, and overpotentials and concentration gradients are neglected. The symbol bb is the obtuse interior angle, in radians, at the cathode end nearest the anode.

A Schwarz–Christoffel map sends the upper half plane onto the cell; t is the coordinate on its real axis. The near and far cathode ends correspond to t = 0 and t = 1, and the anode corners to t = 1/k and t = ∞, where the map parameter k lies between 0 and 1. The cathode current density is proportional to ((1 − t)/t)^(bb/π − 1/2). Close to the near end, the distance s from that end varies as t^(bb/π). The substitution t* = (1 − t)/(1 − kt) exchanges the cathode ends and exchanges the anode corners.
-/

open Real

namespace TwoAlgebraicStepsForTheCurrent

/-- For a positive angle bb, the near-end exponent of the current density in t, −(bb/π − 1/2), divided by the exponent of the distance s in t, bb/π, equals π/(2·bb) − 1. -/
theorem near_end_exponent_quotient (bb : ℝ) (hbb : 0 < bb) :
    (-(bb / π - 1 / 2)) / (bb / π) = π / (2 * bb) - 1 := by
  field_simp
  ring

/-- For positive t and k with t ≠ 1 and kt ≠ 1, the substitution t* = (1 − t)/(1 − kt) gives (1 − t*)/t* = (1 − k)t/(1 − t). -/
theorem ratio_under_cathode_end_exchange (t k : ℝ) (ht : 0 < t) (hk : 0 < k) (hne : (1 - t) / (1 - k * t) ≠ 0)
    (hne1 : 1 - k * t ≠ 0) (hne2 : 1 - t ≠ 0) :
    (1 - (1 - t) / (1 - k * t)) / ((1 - t) / (1 - k * t)) = (1 - k) * t / (1 - t) := by
  grind

end TwoAlgebraicStepsForTheCurrent
